import Mathlib

/-!
# Setup and hold slacks and allowed clock periods of a wave pipeline

In a wave pipeline, a register launches word k into combinational logic at time k·Tq+lam; another captures it at (k+n)·Tq+gam. Tq is the clock period, n the latency in periods, and lam and gam the errors of the launching and capturing edges, with |gam−lam| ≤ eq. Dx and Dn are the longest and shortest path delays, including clock-to-output delay; sq and hq are the setup and hold times. Word k must settle at least sq before its capturing edge, and word k+1 arrive at least hq after it. With Aq = Dx+sq+eq, Bq = Dn−hq−eq and Wq = Aq−Bq, the worst-case setup and hold slacks are n·Tq−Aq and Bq−(n−1)·Tq. Allowed periods make both non-negative. Under drift, the delays, sq and hq are scaled by a common factor between 1−y and 1+y, while eq stays fixed.
-/

open Real

namespace SetupAndHoldSlacksAndAllowed

/-- The time from the latest arrival of word k to the start of the setup time of its capturing edge equals n·Tq − Dx − sq + (gam − lam), in which the term k·Tq has cancelled. -/
theorem setup_slack_independent_of_word_index (k n Tq Dx sq lam gam : ℝ) (hn : 0 < n) (hTq : 0 < Tq) (hDx : 0 < Dx) (hsq : 0 < sq)
    (hlam : 0 < lam) (hgam : 0 < gam) :
    (k + n) * Tq + gam - sq - (k * Tq + lam + Dx) = n * Tq - Dx - sq + (gam - lam) := by
  ring

/-- The time from the end of the hold time of capturing edge k+n to the earliest arrival of word k+1 equals Dn − hq − (n−1)·Tq − (gam − lam). Here lam is the error of the edge that launches word k+1. -/
theorem hold_slack_independent_of_word_index (k n Tq Dn hq lam gam : ℝ) (hn : 0 < n) (hTq : 0 < Tq) (hDn : 0 < Dn) (hhq : 0 < hq)
    (hlam : 0 < lam) (hgam : 0 < gam) :
    (k + 1) * Tq + lam + Dn - ((k + n) * Tq + gam + hq) = Dn - hq - (n - 1) * Tq - (gam - lam) := by
  ring

/-- The setup slack for a capturing edge early by eq and the hold slack for one late by eq add up to Tq − (Dx − Dn + sq + hq + 2·eq), whatever the latency. -/
theorem sum_of_worst_case_slacks_independent_of_latency (k n Tq Dx Dn sq hq eq : ℝ) (hn : 0 < n) (hTq : 0 < Tq) (hDx : 0 < Dx) (hDn : 0 < Dn)
    (hsq : 0 < sq) (hhq : 0 < hq) (heq : 0 < eq) :
    (k + n) * Tq - eq - sq - (k * Tq + Dx) + ((k + 1) * Tq + Dn - ((k + n) * Tq + eq + hq)) = Tq - (Dx - Dn + sq + hq + 2 * eq) := by
  ring

/-- For latency n ≠ 1, the hold limit (Aq − Wq)/(n−1) on the period minus the setup limit Aq/n equals (Aq − n·Wq)/(n·(n−1)). -/
theorem width_of_allowed_period_interval (n Aq Wq : ℝ) (hn : 0 < n) (hAq : 0 < Aq) (hWq : 0 < Wq) (hne : n - 1 ≠ 0)
    (hne1 : n * (n - 1) ≠ 0) :
    (Aq - Wq) / (n - 1) - Aq / n = (Aq - n * Wq) / (n * (n - 1)) := by
  field_simp
  ring

/-- The setup limit on the period for latency n exceeds the hold limit for latency n+1 by Wq/n. -/
theorem gap_between_neighbouring_period_intervals (n Aq Wq : ℝ) (hn : 0 < n) (hAq : 0 < Aq) (hWq : 0 < Wq) (hne : n + 1 - 1 ≠ 0) :
    Aq / n - (Aq - Wq) / (n + 1 - 1) = Wq / n := by
  ring

/-- At the period (Aq + Bq)/(2n−1), the worst-case setup slack equals (Aq − n·(Aq − Bq))/(2n−1). -/
theorem setup_slack_at_balanced_period (n Aq Bq : ℝ) (hn : 0 < n) (hAq : 0 < Aq) (hBq : 0 < Bq) (hne : 2 * n - 1 ≠ 0) :
    n * ((Aq + Bq) / (2 * n - 1)) - Aq = (Aq - n * (Aq - Bq)) / (2 * n - 1) := by
  grind

/-- At the period (Aq + Bq)/(2n−1), the worst-case hold slack also equals (Aq − n·(Aq − Bq))/(2n−1). -/
theorem hold_slack_at_balanced_period (n Aq Bq : ℝ) (hn : 0 < n) (hAq : 0 < Aq) (hBq : 0 < Bq) (hne : 2 * n - 1 ≠ 0) :
    Bq - (n - 1) * ((Aq + Bq) / (2 * n - 1)) = (Aq - n * (Aq - Bq)) / (2 * n - 1) := by
  grind

/-- The hold bound Aq − Wq on (n−1)·Tq, reduced by a designed delay Aq − n·Wq of the capturing clock, equals (n−1)·Wq. -/
theorem hold_bound_with_designed_clock_offset (n Aq Wq : ℝ) (hn : 0 < n) (hAq : 0 < Aq) (hWq : 0 < Wq) :
    Aq - Wq - (Aq - n * Wq) = (n - 1) * Wq := by
  ring

/-- The value of Aq at drift factor 1+y minus the value of Bq at drift factor 1−y equals the drift-free difference Dx − Dn + sq + hq + 2·eq plus y·(Aq + Bq), with Aq and Bq written out in delays and margins. -/
theorem period_bound_under_common_drift (Dx Dn sq hq eq y : ℝ) (hDx : 0 < Dx) (hDn : 0 < Dn) (hsq : 0 < sq) (hhq : 0 < hq)
    (heq : 0 < eq) (hy : 0 < y) :
    (1 + y) * (Dx + sq) + eq - ((1 - y) * (Dn - hq) - eq) = Dx - Dn + sq + hq + 2 * eq + y * (Dx + sq + eq + (Dn - hq - eq)) := by
  ring

/-- The expression 1/(1 − (1−y)/(1+y)) for the bound on the latency under drift equals (1+y)/(2y). -/
theorem drift_latency_bound_closed_form (y : ℝ) (hy : 0 < y) (hne : 1 - (1 - y) / (1 + y) ≠ 0) :
    1 / (1 - (1 - y) / (1 + y)) = (1 + y) / (2 * y) := by
  grind

end SetupAndHoldSlacksAndAllowed
